import Mathlib

/-!
# Vacuum polarisation: algebraic steps for the pair cut and the soft-photon cut

The spectral function R of QED vacuum polarisation, defined by Im Δα = −αR/3, receives contributions from e⁺e⁻ and e⁺e⁻γ states. With ħ = c = 1, electron mass m and squared energy s, v = √(1 − 4m²/s) is the lepton speed in the pair's rest frame. Further, rho = 1 − v², Lv = ln((1 + v)/(1 − v)), pv = exp(−Lv) = (1 − v)/(1 + v), and R0 = v(3 − v²)/2 is the one-loop spectral function.

For Dirac and Pauli form factors F₁ and F₂, the pair contribution is taken as v(|F₁ + F₂|² + (rho/2)|F₁ + F₂/rho|²). For photon mass λ, its α/π coefficient contains −2·R0·bb·ln(m/λ), where bb = (1 + v²)Lv/(2v) − 1. Soft photons of speed u contribute (α/π)·R0·∫u²w(u)/(1 − u²) du, with the angle-integrated eikonal weight w(u) = (1 + v²)ln((1 + vu)/(1 − vu))/(vu) − 2·rho/(1 − v²u²).
-/

open Real

namespace VacuumPolarisationAlgebraicStepsForThe

/-- The pair contribution at F₁ = 1 and F₂ = 0, namely v(1 + rho/2), equals the one-loop spectral function R0 = v(3 − v²)/2. -/
theorem tree_level_pair_cut_eq_one_loop_spectral_function (v R0 rho : ℝ) (hv : 0 < v) (eR0 : R0 = v * (3 - v ^ 2) / 2) (erho : rho = 1 - v ^ 2) :
    v * (1 + rho / 2) = R0 := by
  subst erho eR0
  ring

/-- For a positive lepton speed v, the variable pv = (1 − v)/(1 + v) satisfies 1 − pv = 2v/(1 + v). -/
theorem one_sub_pv_in_terms_of_lepton_speed (v pv : ℝ) (hv : 0 < v) (epv : pv = (1 - v) / (1 + v)) :
    1 - pv = 2 * v / (1 + v) := by
  subst epv
  field_simp
  ring

/-- For a positive lepton speed v ≠ 1, the eikonal weight w(u) at photon speed u = 1 equals 2·bb. -/
theorem soft_photon_weight_at_light_speed_eq_two_bb (v Lv bb : ℝ) (hv : 0 < v) (hne : 1 - v ≠ 0) (hne1 : 1 - v * 1 ≠ 0)
    (hne2 : 1 - v ^ 2 * 1 ^ 2 ≠ 0) (eLv : Lv = log ((1 + v) / (1 - v)))
    (ebb : bb = (1 + v ^ 2) * Lv / (2 * v) - 1) :
    (1 + v ^ 2) * log ((1 + v * 1) / (1 - v * 1)) / (v * 1) - 2 * (1 - v ^ 2) / (1 - v ^ 2 * 1 ^ 2) = 2 * bb := by
  subst ebb eLv
  grind

end VacuumPolarisationAlgebraicStepsForThe
